import Mathlib

/-!
# Drude oscillators: polarisability and the dispersion coefficients C₆ and C₈

Two Drude oscillators A and B, charges bound to opposite cores by isotropic springs, interact at large distance R through unretarded Coulomb forces (Gaussian units). Their second-order energy is −C₆/R⁶−C₈/R⁸−…. Each multipole term contributes minus its ground-state mean square divided by its excitation energy; this rule and these quantities are taken as given.

hb is ħ. A has charge qa, mass ma and displacement xa along a static field Fld. For A and B respectively, wa, wb are the angular frequencies ω; aa, ab the polarisabilities α = q²/(mω²); la2, lb2 the squared quantum lengths ℓ² = ħ/(mω). qq is the product of the squared charges, each written as ħωα/ℓ². c6s and c8s are C₆ and C₈ of the pair AB; c6aa and c6bb are C₆ of AA and BB. rho is wb/wa, and bracket is la2·(1+rho)/(2+rho) + lb2·(1+rho)/(1+2·rho).
-/

open Real

namespace DrudeOscillatorsPolarisabilityAndTheDispersion

/-- In a static field F, the oscillator's potential is the same harmonic well displaced by qF/(mω²) and lowered by q²F²/(2mω²). -/
theorem static_field_shifts_harmonic_well (qa ma wa xa Fld : ℝ) (hqa : 0 < qa) (hma : 0 < ma) (hwa : 0 < wa) :
    ma * wa ^ 2 * xa ^ 2 / 2 - qa * Fld * xa = ma * wa ^ 2 * (xa - qa * Fld / (ma * wa ^ 2)) ^ 2 / 2 - qa ^ 2 * Fld ^ 2 / (2 * ma * wa ^ 2) := by
  field_simp
  ring

/-- The squared charge times the squared quantum length equals the energy quantum times the polarisability: q²ℓ² = ħωα. -/
theorem charge_sq_mul_length_sq_eq_quantum_mul_polarisability (hb qa ma wa : ℝ) (hhb : 0 < hb) (hqa : 0 < qa) (hma : 0 < ma) (hwa : 0 < wa) :
    qa ^ 2 * hb / (ma * wa) = hb * wa * qa ^ 2 / (ma * wa ^ 2) := by
  field_simp

/-- The mean square of the dipole–dipole coupling without its factor 1/R⁶, divided by the excitation energy ħ(ω_A + ω_B), equals C₆ = (3/2)α_Aα_B ħω_Aω_B/(ω_A + ω_B). -/
theorem c6_from_dipole_dipole_mean_square (hb wa wb aa ab la2 lb2 c6s qq : ℝ) (hhb : 0 < hb) (hwa : 0 < wa) (hwb : 0 < wb)
    (haa : 0 < aa) (hab : 0 < ab) (hla2 : 0 < la2) (hlb2 : 0 < lb2)
    (ec6s : c6s = 3 / 2 * aa * ab * hb * wa * wb / (wa + wb))
    (eqq : qq = hb * wa * aa / la2 * (hb * wb * ab / lb2)) :
    6 * qq * la2 * lb2 / 4 / (hb * (wa + wb)) = c6s := by
  subst eqq ec6s
  field_simp
  ring

/-- The mean squares of the two dipole–quadrupole couplings without their factor 1/R⁸, divided by the respective excitation energies ħ(2ω_A + ω_B) and ħ(ω_A + 2ω_B), add up to C₈ = (45/8)α_Aα_B ħω_Aω_B [ℓ_A²/(2ω_A + ω_B) + ℓ_B²/(ω_A + 2ω_B)]. -/
theorem c8_from_dipole_quadrupole_mean_squares (hb wa wb aa ab la2 lb2 c8s qq : ℝ) (hhb : 0 < hb) (hwa : 0 < wa) (hwb : 0 < wb)
    (haa : 0 < aa) (hab : 0 < ab) (hla2 : 0 < la2) (hlb2 : 0 < lb2)
    (ec8s : c8s = 45 / 8 * aa * ab * hb * wa * wb * (la2 / (2 * wa + wb) + lb2 / (wa + 2 * wb)))
    (eqq : qq = hb * wa * aa / la2 * (hb * wb * ab / lb2)) :
    9 / 4 * qq * 20 / 8 * (la2 ^ 2 * lb2 / (hb * (2 * wa + wb)) + lb2 ^ 2 * la2 / (hb * (wa + 2 * wb))) = c8s := by
  subst eqq ec8s
  field_simp
  ring

/-- For identical oscillators, the formula for C₆ reduces to (3/4)ħωα². -/
theorem c6_of_identical_oscillators (hb wa aa c6aa : ℝ) (hhb : 0 < hb) (hwa : 0 < wa) (haa : 0 < aa)
    (ec6aa : c6aa = 3 / 4 * hb * wa * aa ^ 2) :
    3 / 2 * aa * aa * hb * wa * wa / (wa + wa) = c6aa := by
  subst ec6aa
  field_simp
  ring

/-- For identical oscillators, the formula for C₈ reduces to 5ℓ²C₆. -/
theorem c8_of_identical_oscillators (hb wa aa la2 c6aa : ℝ) (hhb : 0 < hb) (hwa : 0 < wa) (haa : 0 < aa) (hla2 : 0 < la2)
    (ec6aa : c6aa = 3 / 4 * hb * wa * aa ^ 2) :
    45 / 8 * aa * aa * hb * wa * wa * (la2 / (2 * wa + wa) + la2 / (wa + 2 * wa)) = 5 * la2 * c6aa := by
  subst ec6aa
  field_simp
  ring

/-- The coefficient of the pair AB follows from those of the like pairs and the polarisabilities: C₆(AB) = 2C₆(AA)C₆(BB)/[(α_B/α_A)C₆(AA) + (α_A/α_B)C₆(BB)]. -/
theorem c6_combining_rule (hb wa wb aa ab c6aa c6bb c6s : ℝ) (hhb : 0 < hb) (hwa : 0 < wa) (hwb : 0 < wb)
    (haa : 0 < aa) (hab : 0 < ab) (ec6aa : c6aa = 3 / 4 * hb * wa * aa ^ 2)
    (ec6bb : c6bb = 3 / 4 * hb * wb * ab ^ 2)
    (ec6s : c6s = 3 / 2 * aa * ab * hb * wa * wb / (wa + wb)) :
    2 * c6aa * c6bb / (ab / aa * c6aa + aa / ab * c6bb) = c6s := by
  subst ec6s ec6bb ec6aa
  field_simp
  ring

/-- In terms of charge, mass and frequency, the like-pair coefficient C₆ = (3/4)ħωα² equals (3/4)ħq⁴/(m²ω³). -/
theorem like_pair_c6_in_charge_mass_frequency (hb qa ma wa : ℝ) (hhb : 0 < hb) (hqa : 0 < qa) (hma : 0 < ma) (hwa : 0 < wa) :
    3 / 4 * hb * wa * (qa ^ 2 / (ma * wa ^ 2)) ^ 2 = 3 / 4 * hb * qa ^ 4 / (ma ^ 2 * wa ^ 3) := by
  field_simp

/-- In terms of charge, mass and frequency, the like-pair coefficient C₈ = 5ℓ²C₆ equals (15/4)ħ²q⁴/(m³ω⁴). -/
theorem like_pair_c8_in_charge_mass_frequency (hb qa ma wa : ℝ) (hhb : 0 < hb) (hqa : 0 < qa) (hma : 0 < ma) (hwa : 0 < wa) :
    5 * hb / (ma * wa) * (3 / 4 * hb * wa * (qa ^ 2 / (ma * wa ^ 2)) ^ 2) = 15 / 4 * hb ^ 2 * qa ^ 4 / (ma ^ 3 * wa ^ 4) := by
  field_simp
  ring

/-- With ρ = ω_B/ω_A, the ratio C₈/C₆ of the pair AB is 15/4 times the bracket ℓ_A²(1 + ρ)/(2 + ρ) + ℓ_B²(1 + ρ)/(1 + 2ρ). -/
theorem c8_over_c6_in_lengths_and_frequency_ratio (hb wa aa ab la2 lb2 rho bracket : ℝ) (hhb : 0 < hb) (hwa : 0 < wa) (haa : 0 < aa)
    (hab : 0 < ab) (hla2 : 0 < la2) (hlb2 : 0 < lb2) (hrho : 0 < rho)
    (ebracket : bracket = la2 * (1 + rho) / (2 + rho) + lb2 * (1 + rho) / (1 + 2 * rho)) :
    45 / 8 * aa * ab * hb * wa * (rho * wa) * (la2 / (2 * wa + rho * wa) + lb2 / (wa + 2 * (rho * wa))) / (3 / 2 * aa * ab * hb * wa * (rho * wa) / (wa + rho * wa)) = 15 / 4 * bracket := by
  subst ebracket
  field_simp
  ring

/-- The bracket in C₈/C₆ exceeds (ℓ_A² + ℓ_B²)/2 by ℓ_A²ρ/[2(2 + ρ)] + ℓ_B²/[2(1 + 2ρ)]. -/
theorem bracket_excess_over_mean_of_squared_lengths (la2 lb2 rho bracket : ℝ) (hla2 : 0 < la2) (hlb2 : 0 < lb2) (hrho : 0 < rho)
    (ebracket : bracket = la2 * (1 + rho) / (2 + rho) + lb2 * (1 + rho) / (1 + 2 * rho)) :
    bracket - (la2 + lb2) / 2 = la2 * rho / (2 * (2 + rho)) + lb2 / (2 * (1 + 2 * rho)) := by
  subst ebracket
  field_simp
  ring

/-- The bracket in C₈/C₆ falls short of ℓ_A² + ℓ_B² by ℓ_A²/(2 + ρ) + ℓ_B²ρ/(1 + 2ρ). -/
theorem bracket_shortfall_from_sum_of_squared_lengths (la2 lb2 rho bracket : ℝ) (hla2 : 0 < la2) (hlb2 : 0 < lb2) (hrho : 0 < rho)
    (ebracket : bracket = la2 * (1 + rho) / (2 + rho) + lb2 * (1 + rho) / (1 + 2 * rho)) :
    la2 + lb2 - bracket = la2 / (2 + rho) + lb2 * rho / (1 + 2 * rho) := by
  subst ebracket
  field_simp
  ring

end DrudeOscillatorsPolarisabilityAndTheDispersion
